import Mathlib

/-!
# Intravalley optical-phonon scattering in a Δ valley of silicon: transverse mass and squared matrix element

An electron in a Δ₁ conduction valley of silicon scatters within the valley by optical phonons. In first-order k·p theory, the Δ₁ state at the minimum mixes with one Δ₅ pair lying an energy Ds below it. ms is the free electron mass, mts the transverse valley mass and hs the reduced Planck constant. P2 is the square of the momentum matrix element between the Δ₁ state and a Δ₅ partner; its premise is P2 = ms·Ds/2·(ms/mts − 1). ks is the magnitude of the transverse part of k + k′, the sum of the initial and final wave vectors measured from the minimum. The optical-phonon coupling constant between the Δ₁ state and a Δ₅ partner is called d; it cancels in the ratio considered here.
-/

open Real

namespace IntravalleyOpticalPhononScatteringInA

/-- With the given squared momentum matrix element P2, the k·p expression 1/ms + 2·P2/(ms²·Ds) for the inverse transverse mass equals 1/mts. -/
theorem inverse_transverse_mass_from_momentum_element (ms mts Ds P2 : ℝ) (hms : 0 < ms) (hmts : 0 < mts) (hDs : 0 < Ds)
    (eP2 : P2 = ms * Ds / 2 * (ms / mts - 1)) :
    1 / ms + 2 * P2 / (ms ^ 2 * Ds) = 1 / mts := by
  subst eP2
  field_simp
  ring

/-- The squared intravalley matrix element, summed over the three optical polarisations and divided by that of a single mode with constant coupling d and the same displacement amplitude, is hs²·P2·ks²/(ms²·Ds²). With the given P2, this ratio equals (1 − mts/ms)·hs²·ks²/(2·mts·Ds). -/
theorem squared_coupling_ratio_in_terms_of_masses (ms mts Ds hs ks P2 : ℝ) (hms : 0 < ms) (hmts : 0 < mts) (hDs : 0 < Ds) (hhs : 0 < hs)
    (hks : 0 < ks) (eP2 : P2 = ms * Ds / 2 * (ms / mts - 1)) :
    hs ^ 2 * P2 * ks ^ 2 / (ms ^ 2 * Ds ^ 2) = (1 - mts / ms) * hs ^ 2 * ks ^ 2 / (2 * mts * Ds) := by
  subst eP2
  field_simp

end IntravalleyOpticalPhononScatteringInA
